import Mathlib

/-!
# Trace distance of two thermal NV spin states after discarding runs

An NV centre is modelled as a spin 1 in an axial field B, with H = hD·S_z² + gμ_B·B·S_z, at temperature Θ. With dd = hD/(k_BΘ) and bb = gμ_B·B/(k_BΘ), the levels m = +1, 0, −1 have Boltzmann weights exp(−bb), exp(dd), exp(bb). The populations of m = −1 and m = 0 are ra and rb at the higher of two fields, sa and sb at the lower. A probe clicks with probability x when m = 0 and never otherwise; clicked runs are discarded and the states renormalised. The trace distances between the two states are taken as given: T = ra − sa without the probe, and T′ = ra/(1 − x·rb) − sa/(1 − x·sb) for the kept runs. In the high-temperature theorem, x instead scales the inverse temperature, so that the temperature is Θ/x.
-/

open Real

namespace TraceDistanceOfTwoThermalNv

/-- The derivative of the kept-run distance T′ with respect to the click probability x, at x = 0, is ra·rb − sa·sb. -/
theorem kept_distance_slope_at_zero_click_probability (ra rb sa sb : ℝ) (hra : 0 < ra) (hrb : 0 < rb) (hsa : 0 < sa) (hsb : 0 < sb)
    (hne : 1 - 0 * rb ≠ 0) (hne1 : 1 - 0 * sb ≠ 0) :
    deriv (fun x ↦ ra / (1 - x * rb) - sa / (1 - x * sb)) 0 = ra * rb - sa * sb := by
  have hder : HasDerivAt (fun x ↦ ra / (1 - x * rb) - sa / (1 - x * sb)) _ 0 :=
    ((hasDerivAt_const _ ra).fun_div (((hasDerivAt_id' _).mul_const rb).const_sub 1) (by positivity)).fun_sub ((hasDerivAt_const _ sa).fun_div (((hasDerivAt_id' _).mul_const sb).const_sub 1) (by positivity))
  rw [hder.deriv]
  ring

/-- The first-order coefficient ra·rb − sa·sb equals rb·T − sa·(sb − rb), where T = ra − sa and sb − rb is the difference of the m = 0 populations at the two fields. -/
theorem first_order_coefficient_in_population_differences (ra rb sa sb : ℝ) (hra : 0 < ra) (hrb : 0 < rb) (hsa : 0 < sa) (hsb : 0 < sb) :
    ra * rb - sa * sb = rb * (ra - sa) - sa * (sb - rb) := by
  ring

/-- The thermal population of m = −1, divided by the probability that a run is kept, equals the population of m = −1 obtained by replacing the Boltzmann weight exp(dd) of m = 0 with (1 − x)·exp(dd). -/
theorem renormalised_population_eq_population_with_reduced_zero_level_weight (x dd bb : ℝ) (hx : 0 < x) (hdd : 0 < dd) (hbb : 0 < bb)
    (hne : 1 - x * exp dd / (exp dd + 2 * cosh bb) ≠ 0)
    (hne1 : (1 - x) * exp dd + 2 * cosh bb ≠ 0) :
    exp bb / (exp dd + 2 * cosh bb) / (1 - x * exp dd / (exp dd + 2 * cosh bb)) = exp bb / ((1 - x) * exp dd + 2 * cosh bb) := by
  field_simp
  ring

/-- Subtracting T and the first-order term x·(ra·rb − sa·sb) from T′ leaves exactly x²·[ra·rb²/(1 − x·rb) − sa·sb²/(1 − x·sb)]. -/
theorem kept_distance_remainder_after_first_order (x ra rb sa sb : ℝ) (hx : 0 < x) (hra : 0 < ra) (hrb : 0 < rb) (hsa : 0 < sa)
    (hsb : 0 < sb) (hne : 1 - x * rb ≠ 0) (hne1 : 1 - x * sb ≠ 0) :
    ra / (1 - x * rb) - sa / (1 - x * sb) - (ra - sa) - x * (ra * rb - sa * sb) = x ^ 2 * (ra * rb ^ 2 / (1 - x * rb) - sa * sb ^ 2 / (1 - x * sb)) := by
  field_simp
  ring

/-- The derivative of the thermal population of m = 0 with respect to the inverse-temperature scale x, at x = 0 (infinite temperature), is 2·dd/9, independent of the field parameter bb. -/
theorem zero_level_population_slope_at_high_temperature (dd bb : ℝ) (hdd : 0 < dd) (hbb : 0 < bb) :
    deriv (fun x ↦ exp (x * dd) / (exp (x * dd) + 2 * cosh (x * bb))) 0 = 2 * dd / 9 := by
  have hder : HasDerivAt (fun x ↦ exp (x * dd) / (exp (x * dd) + 2 * cosh (x * bb))) _ 0 :=
    ((hasDerivAt_id' _).mul_const dd).exp.fun_div (((hasDerivAt_id' _).mul_const dd).exp.fun_add (((hasDerivAt_id' _).mul_const bb).cosh.const_mul 2)) (by positivity)
  rw [hder.deriv]
  simp
  ring

end TraceDistanceOfTwoThermalNv
